import Mathlib

/-!
# Estimating a terminal current from noisy edge currents

A steady, conserved current flows from a source S to a drain D through interior nodes 1 and 2. It is estimated by multiplying the measured current on each edge by the drop in node weight along that edge and adding the products. The weights are 1 at S, x at node 1, y at node 2 and 0 at D. The measurement errors have zero mean and are independent.

In the network with edges S1, S2, 12, 1D and 2D, the true currents on S1, S2 and 12 are p, q and r, each positive in the direction named.

In the chain S–1–2–D, the error variances on the edges S1, 12 and 2D are ga, gb and gc. V3 is the variance of the estimate, and R3 = 1/ga + 1/gb + 1/gc. The weight deviations are ux = x − (1 − 1/(ga·R3)) and uy = y − 1/(gc·R3).
-/

open Real

namespace EstimatingATerminalCurrentFromNoisy

/-- In the five-edge network, the true edge currents multiplied by the weight drops along their edges add up to the total source current p + q, whatever the weights of nodes 1 and 2. -/
theorem weighted_true_currents_sum_to_source_current (x y p q r : ℝ) :
    (1 - x) * p + (1 - y) * q + (x - y) * r + x * (p - r) + y * (q + r) = p + q := by
  ring

/-- In the chain, the derivative of the estimate's variance with respect to the weight x of node 1, at fixed y, is 2·(ga·(x − 1) + gb·(x − y)). -/
theorem deriv_chain_variance_wrt_node_one_weight (x y ga gb gc : ℝ) (hga : 0 < ga) (hgb : 0 < gb) (hgc : 0 < gc) :
    deriv (fun x ↦ ga * (1 - x) ^ 2 + gb * (x - y) ^ 2 + gc * y ^ 2) x = 2 * (ga * (x - 1) + gb * (x - y)) := by
  have hder : HasDerivAt (fun x ↦ ga * (1 - x) ^ 2 + gb * (x - y) ^ 2 + gc * y ^ 2) _ x :=
    (((((hasDerivAt_id' _).const_sub 1).fun_pow 2).const_mul ga).fun_add ((((hasDerivAt_id' _).sub_const y).fun_pow 2).const_mul gb)).add_const (gc * y ^ 2)
  rw [hder.deriv]
  ring

end EstimatingATerminalCurrentFromNoisy
